import Mathlib

/-!
# Trap occupancy in a dielectric under unipolar pulses

A dielectric is stressed by unipolar voltage pulses, and its traps have a mean occupancy between 0 and 1. During the on-phase empty traps fill with capture time tc; during the off-phase full traps empty with emission time te. The occupancy is fon in the on-phase and foff in the off-phase, with the values s0 and s1 at the start of the respective phase, and t is the time since that start. In the last theorem traps also emit during the on-phase, with emission time r. There D is the fraction of each period spent on, and the pulses are so fast that the occupancy is practically constant, set by the balance of capture and emission over a period. Under steady DC, capture balances on-state emission. The time constants are the same for pulses and DC.
-/

open Real

namespace TrapOccupancyInADielectricUnder

/-- The on-phase occupancy fon = 1 − (1 − s0)·exp(−t/tc) has the time derivative (1 − fon)/tc. -/
theorem on_phase_occupancy_satisfies_capture_equation (t tc s0 fon : ℝ) (ht : 0 < t) (htc : 0 < tc) (hs0 : 0 < s0)
    (efon : fon = 1 - (1 - s0) * exp ((-t) / tc)) :
    deriv (fun t ↦ 1 - (1 - s0) * exp ((-t) / tc)) t = (1 - fon) / tc := by
  subst efon
  have hder : HasDerivAt (fun t ↦ 1 - (1 - s0) * exp ((-t) / tc)) _ t :=
    (((hasDerivAt_id' _).fun_neg.div_const tc).exp.const_mul (1 - s0)).const_sub 1
  rw [hder.deriv]
  ring

/-- The off-phase occupancy foff = s1·exp(−t/te) has the time derivative −foff/te. -/
theorem off_phase_occupancy_satisfies_emission_equation (t te s1 foff : ℝ) (ht : 0 < t) (hte : 0 < te) (hs1 : 0 < s1)
    (efoff : foff = s1 * exp ((-t) / te)) :
    deriv (fun t ↦ s1 * exp ((-t) / te)) t = (-foff) / te := by
  subst efoff
  have hder : HasDerivAt (fun t ↦ s1 * exp ((-t) / te)) _ t :=
    ((hasDerivAt_id' _).fun_neg.div_const te).exp.const_mul s1
  rw [hder.deriv]
  ring

/-- With emission also in the on-phase, the steady DC occupancy divided by the fast-pulse occupancy equals 1 + (1 − D)/(D·te·(1/tc + 1/r)). -/
theorem dc_to_fast_pulse_occupancy_ratio_with_on_state_emission (D tc te r : ℝ) (hD : 0 < D) (htc : 0 < tc) (hte : 0 < te) (hr : 0 < r)
    (hne : D / tc / (D / tc + D / r + (1 - D) / te) ≠ 0)
    (hne1 : D / tc + D / r + (1 - D) / te ≠ 0) :
    1 / tc / (1 / tc + 1 / r) / (D / tc / (D / tc + D / r + (1 - D) / te)) = 1 + (1 - D) / (D * te * (1 / tc + 1 / r)) := by
  field_simp

end TrapOccupancyInADielectricUnder
